import Mathlib

/-!
# Electron density and crossover temperature for an exponential band tail in a transistor

In a model silicon transistor, the density of electron states per area and energy is a constant N₀ above the band edge E_C and N₀ exp[(E − E_C)/W_t] below it. The states are filled by the Fermi function with Fermi level E_F.

At kT = W_t, with x = (E_F − E_C)/(kT), the sheet density of tail electrons is exp x · log(1 + exp(−x)) and that of band electrons is log(1 + exp x), both in units of N₀kT.

The subthreshold swing is modelled as a plateau p at low temperature and as y times the temperature on the rising branch. The two lines meet at the crossover temperature p/y = W_t/k. The standard errors of p and y are v and w, and the two errors are independent.
-/

open Real

namespace ElectronDensityAndCrossoverTemperatureFor

/-- At kT = W_t, the derivative of the total electron density (tail plus band, in units of N₀kT) with respect to the reduced Fermi level x equals the tail density alone. -/
theorem deriv_total_density_eq_tail_density (x : ℝ) :
    deriv (fun x ↦ exp x * log (1 + exp (-x)) + log (1 + exp x)) x = exp x * log (1 + exp (-x)) := by
  have hder : HasDerivAt (fun x ↦ exp x * log (1 + exp (-x)) + log (1 + exp x)) _ x :=
    ((hasDerivAt_id' _).exp.fun_mul (((hasDerivAt_id' _).fun_neg.exp.const_add 1).log (by positivity))).fun_add (((hasDerivAt_id' _).exp.const_add 1).log (by positivity))
  rw [hder.deriv]
  simp only [Real.exp_add, Real.exp_sub, Real.exp_neg]
  field_simp
  ring

/-- The squared error of the crossover temperature p/y, propagated to first order from the independent errors of p and y, equals (p/y)² times the sum of the squared relative errors of p and y. -/
theorem crossover_temperature_sq_error_eq_relative_errors (p y v w : ℝ) (hp : 0 < p) (hy : 0 < y) (hv : 0 < v) (hw : 0 < w) :
    (deriv (fun p ↦ p / y) p) ^ 2 * v ^ 2 + (deriv (fun y ↦ p / y) y) ^ 2 * w ^ 2 = (p / y) ^ 2 * ((v / p) ^ 2 + (w / y) ^ 2) := by
  have hder1 : HasDerivAt (fun p ↦ p / y) _ p :=
    (hasDerivAt_id' _).div_const y
  have hder2 : HasDerivAt (fun y ↦ p / y) _ y :=
    (hasDerivAt_const _ p).fun_div (hasDerivAt_id' _) (by positivity)
  rw [hder1.deriv, hder2.deriv]
  field_simp
  ring

end ElectronDensityAndCrossoverTemperatureFor
